import Mathlib

/-!
# Sheaths and ionization in the homogeneous model of a capacitive discharge

A symmetric capacitive discharge has plane electrodes at x = 0 and x = Lg. Singly charged ions have constant, uniform density nn. Electrons of equal density form a rigid slab oscillating with amplitude s1 and angular frequency om. At time tt the electron-free sheaths have thicknesses sm + s1·sin(om·tt) (at x = 0) and sm − s1·sin(om·tt) (at x = Lg). The phase is th = om·tt, and rs = sm/s1. With elementary charge q and vacuum permittivity ep, Gauss's law gives each sheath's space-charge field (total field minus slab field) as q·nn/ep times x minus the sheath edge's position.

Tv is the electron temperature and En the ionization energy, both in volts. The ionization rate coefficient is assumed proportional to exp(−En/Tv), and the Bohm speed is proportional to √Tv. Their ratio enters the particle balance.
-/

open Real

namespace SheathsAndIonizationInTheHomogeneous

/-- In the sheath at x = 0, the displacement current density of the space-charge field, ep times its time derivative, is −q·nn·om·s1·cos(om·tt), independent of x. -/
theorem space_charge_displacement_current_in_first_sheath (x tt q nn ep sm s1 om : ℝ) (hx : 0 < x) (htt : 0 < tt) (hq : 0 < q) (hnn : 0 < nn)
    (hep : 0 < ep) (hsm : 0 < sm) (hs1 : 0 < s1) (hom : 0 < om) :
    ep * deriv (fun tt ↦ q * nn * (x - sm - s1 * sin (om * tt)) / ep) tt = (-q) * nn * om * s1 * cos (om * tt) := by
  have hder : HasDerivAt (fun tt ↦ q * nn * (x - sm - s1 * sin (om * tt)) / ep) _ tt :=
    (((((hasDerivAt_id' _).const_mul om).sin.const_mul s1).const_sub (x - sm)).const_mul (q * nn)).div_const ep
  rw [hder.deriv]
  field_simp

/-- In the sheath at x = Lg, the displacement current density of the space-charge field is also −q·nn·om·s1·cos(om·tt), independent of x. -/
theorem space_charge_displacement_current_in_second_sheath (x tt q nn ep sm s1 Lg om : ℝ) (hx : 0 < x) (htt : 0 < tt) (hq : 0 < q) (hnn : 0 < nn)
    (hep : 0 < ep) (hsm : 0 < sm) (hs1 : 0 < s1) (hLg : 0 < Lg) (hom : 0 < om) :
    ep * deriv (fun tt ↦ q * nn * (x - Lg + sm - s1 * sin (om * tt)) / ep) tt = (-q) * nn * om * s1 * cos (om * tt) := by
  have hder : HasDerivAt (fun tt ↦ q * nn * (x - Lg + sm - s1 * sin (om * tt)) / ep) _ tt :=
    (((((hasDerivAt_id' _).const_mul om).sin.const_mul s1).const_sub (x - Lg + sm)).const_mul (q * nn)).div_const ep
  rw [hder.deriv]
  field_simp

/-- The space-charge potential drop q·nn·s²/(2·ep) of a sheath of thickness s = rs·s1 + s1·sin th equals Vs·(rs + sin th)²/(4·rs). Here Vs = 2·q·nn·rs·s1²/ep is the amplitude of the combined voltage of the two sheaths. -/
theorem sheath_barrier_in_terms_of_sheath_voltage_amplitude (q nn ep s1 rs th : ℝ) (hq : 0 < q) (hnn : 0 < nn) (hep : 0 < ep) (hs1 : 0 < s1)
    (hrs : 0 < rs) :
    q * nn * (rs * s1 + s1 * sin th) ^ 2 / (2 * ep) = 2 * q * nn * rs * s1 ^ 2 / ep * (rs + sin th) ^ 2 / (4 * rs) := by
  field_simp
  ring

/-- For rs > 0, the factor (rs − 1)²/rs, which appears in the sheath's potential drop at sin th = −1, equals (√rs − 1/√rs)². -/
theorem lowest_barrier_factor_as_a_square (rs : ℝ) (hrs : 0 < rs) :
    (√rs - 1 / √rs) ^ 2 = (rs - 1) ^ 2 / rs := by
  field_simp
  rw [Real.sq_sqrt (by positivity)]
  ring

/-- The function exp(−En/Tv)/√Tv, proportional to the ionization rate coefficient divided by the Bohm speed, has the derivative exp(−En/Tv)·(2·En − Tv)/(2·(√Tv)⁵) with respect to the electron temperature Tv. -/
theorem temperature_derivative_of_ionization_to_bohm_speed_ratio (Tv En : ℝ) (hTv : 0 < Tv) (hEn : 0 < En) :
    deriv (fun Tv ↦ exp ((-En) / Tv) / √Tv) Tv = exp ((-En) / Tv) * (2 * En - Tv) / (2 * (√Tv) ^ 5) := by
  have hder : HasDerivAt (fun Tv ↦ exp ((-En) / Tv) / √Tv) _ Tv :=
    ((hasDerivAt_const _ (-En)).fun_div (hasDerivAt_id' _) (by positivity)).exp.fun_div ((hasDerivAt_id' _).sqrt (by positivity)) (by positivity)
  rw [hder.deriv]
  field_simp
  rw [Real.sq_sqrt (by positivity)]
  ring

end SheathsAndIonizationInTheHomogeneous
